import Mathlib

/-!
# Least-squares fit of a power-law noise spectrum: algebraic steps

A noise spectrum follows S(f) = A·(f/f_a)^(−α) in a band from f_a to f_b. The exponent α is estimated as minus the slope of an unweighted least-squares line through the logarithm of the periodogram against ξ = ln(f/f_a). The variance of this estimate is inversely proportional to D, the sum of squared deviations of the bins' ξ from their mean. For many bins, D per bin tends to the variance of ξ for f uniform on the band.

The symbols xa, xb, xc are the values of ξ at three frequency bins. The symbol expo is α, and lnA is ln(A/S*), with S* a fixed unit of spectral density, so that ln(S/S*) = lnA − expo·ξ. The symbol q is the band-edge ratio f_b/f_a, and log is the natural logarithm. The band averages of ξ and ξ² are taken as given.
-/

open Real

namespace LeastSquaresFitOfAPower

/-- For three bins, the sum D of squared deviations of the log-frequencies from their mean equals the sum of their squares minus one third of the square of their sum. -/
theorem sum_sq_deviations_three_bins (xa xb xc : ℝ) :
    (xa - (xa + xb + xc) / 3) ^ 2 + (xb - (xa + xb + xc) / 3) ^ 2 + (xc - (xa + xb + xc) / 3) ^ 2 = xa ^ 2 + xb ^ 2 + xc ^ 2 - (xa + xb + xc) ^ 2 / 3 := by
  ring

/-- For three bins whose log-spectrum values lie exactly on the line lnA − expo·ξ, and with D ≠ 0, minus the least-squares slope equals expo, whatever the value of lnA. -/
theorem three_bin_fit_recovers_exponent_of_exact_power_law (xa xb xc lnA expo : ℝ) (hne : xa ^ 2 + xb ^ 2 + xc ^ 2 - (xa + xb + xc) ^ 2 / 3 ≠ 0) :
    (-((xa - (xa + xb + xc) / 3) * (lnA - expo * xa) + (xb - (xa + xb + xc) / 3) * (lnA - expo * xb) + (xc - (xa + xb + xc) / 3) * (lnA - expo * xc))) / (xa ^ 2 + xb ^ 2 + xc ^ 2 - (xa + xb + xc) ^ 2 / 3) = expo := by
  grind

/-- For a band-edge ratio q > 0 with q ≠ 1, the expression (q ln²q − 2q ln q)/(q − 1) + 2 for the band average of ξ², minus the square of the expression q ln q/(q − 1) − 1 for the band average of ξ, equals 1 − q ln²q/(q − 1)². -/
theorem log_frequency_variance_from_band_averages (q : ℝ) (hq : 0 < q) (hne : q - 1 ≠ 0) (hne1 : (q - 1) ^ 2 ≠ 0) :
    (q * (log q) ^ 2 - 2 * q * log q) / (q - 1) + 2 - (q * log q / (q - 1) - 1) ^ 2 = 1 - q * (log q) ^ 2 / (q - 1) ^ 2 := by
  field_simp
  ring

end LeastSquaresFitOfAPower
